import Mathlib

/-!
# Fluorine atom balance in a stirred plasma source with wall and three-body recombination

F₂ diluted in Ar flows through a stirred plasma tube at fixed pressure and temperature. Electrons dissociate F₂ with frequency a. F atoms recombine on the wall with first-order frequency w and in the gas by F + F + M → F₂ + M, with K·(F density)² events per volume and time; K is the three-body rate coefficient times the total gas density.

n0 is the F₂ density of the undissociated feed at tube conditions, y the F₂ fraction of the feed, t the plasma volume divided by the feed's volume flow, and x the share of fed F₂ that leaves as atoms. b = 4·K·n0. To first order in b, gas-phase recombination lowers the long-residence limit a/(a + w) of x by a²b/(a + w)³.

n1y and n2y are the F and F₂ densities when dissociation raises the outlet volume flow by the factor 1 + y·x.
-/

open Real

namespace FluorineAtomBalanceInAStirred

/-- With F density 2·n0·x and F₂ density n0·(1 − x), the net rate of the F atom balance (outflow, dissociation, wall and three-body recombination), divided by 2·n0, is a quadratic polynomial in the dissociated fraction x. -/
theorem fluorine_atom_balance_in_dissociated_fraction (a w t x n0 K : ℝ) (ha : 0 < a) (hw : 0 < w) (ht : 0 < t) (hx : 0 < x) (hn0 : 0 < n0)
    (hK : 0 < K) :
    ((-2) * n0 * x / t + 2 * a * n0 * (1 - x) - w * 2 * n0 * x - 2 * K * (2 * n0 * x) ^ 2) / (2 * n0) = a - (a + w + 1 / t) * x - 4 * K * n0 * x ^ 2 := by
  field_simp
  ring

/-- The derivative of the first-order ceiling drop a²b/(a + w)³ with respect to the dissociation frequency a, at fixed w and b, is a·b·(2w − a)/(a + w)⁴. -/
theorem deriv_ceiling_drop_wrt_dissociation_frequency (a w b : ℝ) (ha : 0 < a) (hw : 0 < w) (hb : 0 < b) :
    deriv (fun a ↦ a ^ 2 * b / (a + w) ^ 3) a = a * b * (2 * w - a) / (a + w) ^ 4 := by
  have hder : HasDerivAt (fun a ↦ a ^ 2 * b / (a + w) ^ 3) _ a :=
    (((hasDerivAt_id' _).fun_pow 2).mul_const b).fun_div (((hasDerivAt_id' _).add_const w).fun_pow 3) (by positivity)
  rw [hder.deriv]
  field_simp
  ring

/-- When the outlet volume flow is larger than the inlet flow by the factor 1 + y·x, the net rate of the F atom balance, multiplied by (1 + y·x)/(2·n0), takes the stated form in x. Its outflow term is multiplied by 1 + y·x and its three-body term is divided by 1 + y·x. -/
theorem fluorine_atom_balance_with_flow_expansion (a w t x n0 K y n1y n2y : ℝ) (ha : 0 < a) (hw : 0 < w) (ht : 0 < t) (hx : 0 < x)
    (hn0 : 0 < n0) (hK : 0 < K) (hy : 0 < y) (en1y : n1y = 2 * n0 * x / (1 + y * x))
    (en2y : n2y = n0 * (1 - x) / (1 + y * x)) :
    (2 * a * n2y - w * n1y - 2 * K * n1y ^ 2 - n1y * (1 + y * x) / t) * (1 + y * x) / (2 * n0) = a * (1 - x) - w * x - x * (1 + y * x) / t - 4 * K * n0 * x ^ 2 / (1 + y * x) := by
  subst en2y en1y
  field_simp
  ring

end FluorineAtomBalanceInAStirred
